import Mathlib

/-!
# Flat-band shift of a trapped electron packet at the drain

An n-channel charge-trap transistor stores electrons in a packet of width w abutting the drain, which shifts the flat-band voltage there by Ds > 0. The excess potential is the channel potential minus its long-channel value without the packet. Quasi-two-dimensional theory, with constant natural length lam, fixed gate bias, no mobile charge and the source at infinity, gives it inside the packet as Ds·(cosh((w − y)/lam) − 1) + ue·exp((w − y)/lam). Here y is the distance from the drain, and ue is the excess potential at the packet's inner edge, y = w.

U and M are the excess potentials at the drain and at the middle of the packet, both at the drain bias for which ue = 0. This is the lowest drain bias at which the packet adds no barrier for electrons beyond the long-channel one. Df = 2M²/(U − 4M) is the flat-band shift inferred from U and M.
-/

open Real

namespace FlatBandShiftOfATrapped

/-- At the inner edge of the packet, the expression for the excess potential inside the packet takes the value ue. -/
theorem excess_potential_at_packet_edge (w lam Ds ue : ℝ) (hw : 0 < w) (hlam : 0 < lam) (hDs : 0 < Ds) :
    Ds * (cosh ((w - w) / lam) - 1) + ue * exp ((w - w) / lam) = ue := by
  norm_num

/-- At the inner edge of the packet, the derivative with respect to y of the expression for the excess potential inside the packet is −ue/lam. -/
theorem excess_potential_slope_at_packet_edge (w lam Ds ue : ℝ) (hw : 0 < w) (hlam : 0 < lam) (hDs : 0 < Ds) :
    deriv (fun y ↦ Ds * (cosh ((w - y) / lam) - 1) + ue * exp ((w - y) / lam)) w = (-ue) / lam := by
  have hder : HasDerivAt (fun y ↦ Ds * (cosh ((w - y) / lam) - 1) + ue * exp ((w - y) / lam)) _ w :=
    (((((hasDerivAt_id' _).const_sub w).div_const lam).cosh.sub_const 1).const_mul Ds).fun_add ((((hasDerivAt_id' _).const_sub w).div_const lam).exp.const_mul ue)
  rw [hder.deriv]
  simp
  ring

/-- When the excess potential at the packet's inner edge is zero, the expression for the excess potential gives Ds·(cosh(w/lam) − 1) at the drain. -/
theorem drain_excess_potential_for_zero_edge_value (w lam Ds : ℝ) (hw : 0 < w) (hlam : 0 < lam) (hDs : 0 < Ds) :
    Ds * (cosh ((w - 0) / lam) - 1) + 0 * exp ((w - 0) / lam) = Ds * (cosh (w / lam) - 1) := by
  ring

/-- The derivative of the inferred flat-band shift with respect to the drain excess potential U, at fixed M, is −Df/(U − 4M). -/
theorem deriv_inferred_shift_wrt_drain_excess_potential (U M Df : ℝ) (hU : 0 < U) (hM : 0 < M) (hne : U - 4 * M ≠ 0)
    (eDf : Df = 2 * M ^ 2 / (U - 4 * M)) :
    deriv (fun U ↦ 2 * M ^ 2 / (U - 4 * M)) U = (-Df) / (U - 4 * M) := by
  subst eDf
  have hder : HasDerivAt (fun U ↦ 2 * M ^ 2 / (U - 4 * M)) _ U :=
    (hasDerivAt_const _ (2 * M ^ 2)).fun_div ((hasDerivAt_id' _).sub_const (4 * M)) hne
  rw [hder.deriv]
  field_simp
  ring

/-- The derivative of the inferred flat-band shift with respect to the mid-packet excess potential M, at fixed U, is 4M(U − 2M)/(U − 4M)². -/
theorem deriv_inferred_shift_wrt_midpoint_excess_potential (U M : ℝ) (hU : 0 < U) (hM : 0 < M) (hne : U - 4 * M ≠ 0) (hne1 : (U - 4 * M) ^ 2 ≠ 0) :
    deriv (fun M ↦ 2 * M ^ 2 / (U - 4 * M)) M = 4 * M * (U - 2 * M) / (U - 4 * M) ^ 2 := by
  have hder : HasDerivAt (fun M ↦ 2 * M ^ 2 / (U - 4 * M)) _ M :=
    (((hasDerivAt_id' _).fun_pow 2).const_mul 2).fun_div (((hasDerivAt_id' _).const_mul 4).const_sub U) hne
  rw [hder.deriv]
  ring

end FlatBandShiftOfATrapped
